import Mathlib

/-!
# Electron–phonon energy exchange and sound damping in a metal

Electrons in a normal metal have a Fermi distribution at temperature T_e and exchange single phonons with a lattice at temperature T_L. For a transition between two electron energies, x is the lower energy minus the chemical potential, divided by k_B T_e; y is the phonon energy divided by k_B T_e; nL is the phonon occupation at T_L.

The sound wave is longitudinal, in an isotropic solid with a spherical Fermi surface and collisionless electrons. It has wavenumber q, speed cs < vF and displacement amplitude u0. The mass density is rho, and Dp is the constant deformation potential: a displacement u shifts the electron energy by Dp div u. The density of states at the Fermi energy, per energy and volume for both spins, is gs. The Fermi sphere has wavenumber kF and speed vF; hb is the reduced Planck constant.
-/

open Real

namespace ElectronPhononEnergyExchangeAndSound

/-- The occupation factor for phonon emission minus that for absorption equals the difference of the Fermi functions at the lower and upper electron energies, times the difference between the Bose function at T_e and the phonon occupation nL. -/
theorem net_emission_factor_eq_fermi_difference_mul_bose_difference (x y nL : ℝ) (hy : 0 < y) (hnL : 0 < nL) (hne : exp y - 1 ≠ 0) :
    1 / (exp (x + y) + 1) * (1 - 1 / (exp x + 1)) * (1 + nL) - 1 / (exp x + 1) * (1 - 1 / (exp (x + y) + 1)) * nL = (1 / (exp x + 1) - 1 / (exp (x + y) + 1)) * (1 / (exp y - 1) - nL) := by
  simp only [Real.exp_add, Real.exp_sub, Real.exp_neg]
  field_simp
  ring

/-- The power density π gs ω² U₀²/(4 q vF) that the electrons absorb from the sound wave, with ω = cs q and U₀ = Dp q u0, divided by the energy density of the wave, gives the energy damping rate π gs Dp² q/(2 rho vF). -/
theorem sound_damping_rate_from_absorbed_power (q vF cs rho Dp gs u0 : ℝ) (hq : 0 < q) (hvF : 0 < vF) (hcs : 0 < cs) (hrho : 0 < rho)
    (hDp : 0 < Dp) (hgs : 0 < gs) (hu0 : 0 < u0) :
    π * gs * (cs * q) ^ 2 * (Dp * q * u0) ^ 2 / (4 * q * vF) / (rho * (cs * q) ^ 2 * u0 ^ 2 / 2) = π * gs * Dp ^ 2 * q / (2 * rho * vF) := by
  field_simp
  ring

/-- Counting the states of both spins on the surface of the Fermi sphere, 2 · 4π kF²/((2π)³ hb vF), gives the density of states kF²/(π² hb vF). -/
theorem fermi_sphere_density_of_states (kF vF hb : ℝ) (hkF : 0 < kF) (hvF : 0 < vF) (hhb : 0 < hb) :
    2 * 4 * π * kF ^ 2 / ((2 * π) ^ 3 * hb * vF) = kF ^ 2 / (π ^ 2 * hb * vF) := by
  field_simp
  ring

end ElectronPhononEnergyExchangeAndSound
